import Mathlib

/-!
# Tunnelling current and threshold shift in a cylindrical charge-trap memory cell

A charge-trap memory cell is modelled as a section of a long coaxial cylinder: a channel of outer radius r, a homogeneous dielectric of equivalent thickness h, and a surrounding gate at radius r + h. The ratio u = h/r measures the curvature of the film. Er is the magnitude of the electric field at the channel surface. Electrons tunnel outward from the channel with the Fowler-Nordheim current density J = A·Er²·exp(−B/Er), where A and B are positive constants. All of them are captured in a thin shell at radius r + t, so t is the distance of the shell from the channel surface. The threshold shift then grows at the rate r·L·J/ε, with L = ln((r + h)/(r + t)) and ε the permittivity of the dielectric.
-/

open Real

namespace TunnellingCurrentAndThresholdShiftIn

/-- For a positive ratio u of dielectric thickness to channel radius, the derivative of ln(1 + u) − 2u/(2 + u) with respect to u is u²/((1 + u)(2 + u)²). -/
theorem deriv_log_minus_rational_function_of_thickness_ratio (u : ℝ) (hu : 0 < u) :
    deriv (fun u ↦ log (1 + u) - 2 * u / (2 + u)) u = u ^ 2 / ((1 + u) * (2 + u) ^ 2) := by
  have hder : HasDerivAt (fun u ↦ log (1 + u) - 2 * u / (2 + u)) _ u :=
    (((hasDerivAt_id' _).const_add 1).log (by positivity)).fun_sub (((hasDerivAt_id' _).const_mul 2).fun_div ((hasDerivAt_id' _).const_add 2) (by positivity))
  rw [hder.deriv]
  field_simp
  ring

/-- The derivative of ln J with respect to ln Er, for the Fowler-Nordheim current density J and the surface field Er, is 2 + B/Er. -/
theorem fowler_nordheim_log_log_sensitivity_to_field (A B Er : ℝ) (hA : 0 < A) (hB : 0 < B) (hEr : 0 < Er) :
    Er * deriv (fun Er ↦ log (A * Er ^ 2 * exp ((-B) / Er))) Er = 2 + B / Er := by
  have hder : HasDerivAt (fun Er ↦ log (A * Er ^ 2 * exp ((-B) / Er))) _ Er :=
    ((((hasDerivAt_id' _).fun_pow 2).const_mul A).fun_mul ((hasDerivAt_const _ (-B)).fun_div (hasDerivAt_id' _) (by positivity)).exp).log (by positivity)
  rw [hder.deriv]
  field_simp
  ring

/-- The derivative of ln(r·L) with respect to ln r, where r·L is the geometry factor in the rate of threshold shift, is 1 − r(h − t)/((r + h)(r + t)L) at fixed h and t. -/
theorem threshold_rate_geometry_factor_log_log_sensitivity_to_radius (r h t : ℝ) (hr : 0 < r) (hh : 0 < h) (ht : 0 < t) (hne : log ((r + h) / (r + t)) ≠ 0)
    (hne1 : (r + h) * (r + t) * log ((r + h) / (r + t)) ≠ 0) :
    deriv (fun r ↦ r * log ((r + h) / (r + t))) r / log ((r + h) / (r + t)) = 1 - r * (h - t) / ((r + h) * (r + t) * log ((r + h) / (r + t))) := by
  have hder : HasDerivAt (fun r ↦ r * log ((r + h) / (r + t))) _ r :=
    (hasDerivAt_id' _).fun_mul ((((hasDerivAt_id' _).add_const h).fun_div ((hasDerivAt_id' _).add_const t) (by positivity)).log (by positivity))
  rw [hder.deriv]
  field_simp
  ring

end TunnellingCurrentAndThresholdShiftIn
